import Mathlib

/-!
# Response of the charge fluctuation on a particle in a plasma

A sphere of radius a and charge −Ze collects electrons and singly charged ions in independent captures. Both species are non-drifting Maxwellians with temperatures Tₑ, Tᵢ in energy units; collection is collisionless and orbital-motion-limited, with full sticking and no emission.

Here y is the mean of Z, u = 4πε₀aTₑ/e² and w = 4πε₀aTᵢ/e² are the electron and ion charge scales, and d = nₑ/nᵢ is the density ratio; all are positive. Up to an additive constant set by the masses, the logarithm of the electron-to-ion collection rate ratio is F = ln d + (ln u)/2 − (ln w)/2 − y/u − ln(1 + y/w). Equal rates fix y.

The stationary variance σ² of Z is taken in the linear-noise limit as vs = 1/(1/u + 1/(y + w)). The electron share of the restoring effect is p = vs/u.
-/

open Real

namespace ResponseOfTheChargeFluctuationOn

/-- Where ∂F/∂y ≠ 0, the quotient −d·(∂F/∂d)/(∂F/∂y) equals the variance vs. This quotient is the implicit-differentiation expression for ∂y/∂ln d, the response of the mean charge number to the density ratio along the charge balance. -/
theorem mean_charge_response_to_density_ratio_eq_variance (y u w d vs : ℝ) (hy : 0 < y) (hu : 0 < u) (hw : 0 < w) (hd : 0 < d)
    (hne : deriv (fun y ↦ log d + log u / 2 - log w / 2 - y / u - log (1 + y / w)) y ≠ 0)
    (evs : vs = 1 / (1 / u + 1 / (y + w))) :
    (-d) * deriv (fun d ↦ log d + log u / 2 - log w / 2 - y / u - log (1 + y / w)) d / deriv (fun y ↦ log d + log u / 2 - log w / 2 - y / u - log (1 + y / w)) y = vs := by
  subst evs
  have hder1 : HasDerivAt (fun d ↦ log d + log u / 2 - log w / 2 - y / u - log (1 + y / w)) _ d :=
    (((((hasDerivAt_id' _).log (by positivity)).add_const (log u / 2)).sub_const (log w / 2)).sub_const (y / u)).sub_const (log (1 + y / w))
  have hder2 : HasDerivAt (fun y ↦ log d + log u / 2 - log w / 2 - y / u - log (1 + y / w)) _ y :=
    (((hasDerivAt_id' _).div_const u).const_sub (log d + log u / 2 - log w / 2)).fun_sub ((((hasDerivAt_id' _).div_const w).const_add 1).log (by positivity))
  rw [hder1.deriv, hder2.deriv]
  grind

/-- At fixed charge scales u and w, the derivative of the variance with respect to the mean charge number y is (1 − p)², the square of the ion share of the restoring effect. -/
theorem variance_deriv_mean_charge_eq_ion_share_sq (y u w vs : ℝ) (hy : 0 < y) (hu : 0 < u) (hw : 0 < w)
    (evs : vs = 1 / (1 / u + 1 / (y + w))) :
    deriv (fun y ↦ 1 / (1 / u + 1 / (y + w))) y = (1 - vs / u) ^ 2 := by
  subst evs
  have hder : HasDerivAt (fun y ↦ 1 / (1 / u + 1 / (y + w))) _ y :=
    (hasDerivAt_const _ 1).fun_div (((hasDerivAt_const _ 1).fun_div ((hasDerivAt_id' _).add_const w) (by positivity)).const_add (1 / u)) (by positivity)
  rw [hder.deriv]
  field_simp
  ring

/-- The direct term (w/vs)·∂vs/∂w and the mean-charge term (∂vs/∂y)·(1/2 − w/(y + w)) add up to (1 − p)·[(1 − p)·(1/2 − w/(y + w)) + w/(y + w)]. The sum is the chain-rule expression for ∂ln σ²/∂ln Tᵢ, with the response ∂y/∂ln Tᵢ = vs·(1/2 − w/(y + w)) of the mean charge number taken as given. -/
theorem variance_sensitivity_to_ion_temperature_terms_sum (y u w vs : ℝ) (hy : 0 < y) (hu : 0 < u) (hw : 0 < w)
    (evs : vs = 1 / (1 / u + 1 / (y + w))) :
    w * deriv (fun w ↦ 1 / (1 / u + 1 / (y + w))) w / vs + deriv (fun y ↦ 1 / (1 / u + 1 / (y + w))) y * (1 / 2 - w / (y + w)) = (1 - vs / u) * ((1 - vs / u) * (1 / 2 - w / (y + w)) + w / (y + w)) := by
  subst evs
  have hder1 : HasDerivAt (fun w ↦ 1 / (1 / u + 1 / (y + w))) _ w :=
    (hasDerivAt_const _ 1).fun_div (((hasDerivAt_const _ 1).fun_div ((hasDerivAt_id' _).const_add y) (by positivity)).const_add (1 / u)) (by positivity)
  have hder2 : HasDerivAt (fun y ↦ 1 / (1 / u + 1 / (y + w))) _ y :=
    (hasDerivAt_const _ 1).fun_div (((hasDerivAt_const _ 1).fun_div ((hasDerivAt_id' _).add_const w) (by positivity)).const_add (1 / u)) (by positivity)
  rw [hder1.deriv, hder2.deriv]
  field_simp
  ring

end ResponseOfTheChargeFluctuationOn
